import Mathlib

/-!
# Silane coverage and hydrogen inhibition in polysilicon growth

Polysilicon grows from silane in hydrogen on a surface of equivalent sites without lateral interactions. SiH₄ adsorbs on one site, H₂ splits over two, and adsorbed silane decomposes into the film. The growth rate is proportional to the silane coverage, which is a/(1 + a + b) when both adsorptions are in equilibrium. Here a = K_S·p_S and b = √(K_H·p_H), with adsorption constants K_S, K_H and partial pressures p_S, p_H of SiH₄ and H₂.

For a mixture with fixed silane mole fraction x at total pressure P, w = √P, al = K_S·x and be = √(K_H·(1 − x)), so that a = al·w² and b = be·w.

If decomposition disturbs the silane equilibrium while hydrogen stays equilibrated, e = k/k_d is the ratio of the areal decomposition and desorption rates of silane, each taken at full silane coverage.
-/

open Real

namespace SilaneCoverageAndHydrogenInhibitionIn

/-- At fixed a, the derivative of the equilibrium silane coverage with respect to b = √(K_H·p_H) is −a/(1 + a)² at b = 0. -/
theorem deriv_silane_coverage_at_zero_hydrogen (a : ℝ) (ha : 0 < a) (hne : 1 + a + 0 ≠ 0) :
    deriv (fun b ↦ a / (1 + a + b)) 0 = (-a) / (1 + a) ^ 2 := by
  have hder : HasDerivAt (fun b ↦ a / (1 + a + b)) _ 0 :=
    (hasDerivAt_const _ a).fun_div ((hasDerivAt_id' _).const_add (1 + a)) (by positivity)
  rw [hder.deriv]
  ring

/-- The ratio of the equilibrium silane coverage to its low-pressure form al·P is 1/(1 + al·w² + be·w). Its derivative with respect to w = √P is −be at w = 0. -/
theorem deriv_coverage_ratio_at_zero_total_pressure (al be : ℝ) (hal : 0 < al) (hbe : 0 < be) (hne : 1 + al * 0 ^ 2 + be * 0 ≠ 0) :
    deriv (fun w ↦ 1 / (1 + al * w ^ 2 + be * w)) 0 = -be := by
  have hder : HasDerivAt (fun w ↦ 1 / (1 + al * w ^ 2 + be * w)) _ 0 :=
    (hasDerivAt_const _ 1).fun_div (((((hasDerivAt_id' _).fun_pow 2).const_mul al).const_add 1).fun_add ((hasDerivAt_id' _).const_mul be)) (by positivity)
  rw [hder.deriv]
  ring

/-- The terms 1/(be·w) and al·w/be are the sizes of the two leading relative corrections to the half-order law (al/be)·√P for the silane coverage. The derivative of their sum with respect to w = √P is zero at w = 1/√al, that is, at P = 1/al. -/
theorem half_order_corrections_stationary (al be : ℝ) (hal : 0 < al) (hbe : 0 < be) :
    deriv (fun w ↦ 1 / (be * w) + al * w / be) (1 / √al) = 0 := by
  have hder : HasDerivAt (fun w ↦ 1 / (be * w) + al * w / be) _ (1 / √al) :=
    ((hasDerivAt_const _ 1).fun_div ((hasDerivAt_id' _).const_mul be) (by positivity)).fun_add (((hasDerivAt_id' _).const_mul al).div_const be)
  rw [hder.deriv]
  grind

/-- The silane coverage with finite decomposition speed, a/((1 + e)(1 + b) + a), equals the equilibrium coverage a/(1 + a + b) divided by 1 + u, where u = e·(1 + b)/(1 + a + b). -/
theorem kinetic_coverage_eq_equilibrium_coverage_div (a b e : ℝ) (ha : 0 < a) (hb : 0 < b) (he : 0 < e) :
    a / ((1 + e) * (1 + b) + a) = a / (1 + a + b) / (1 + e * (1 + b) / (1 + a + b)) := by
  field_simp
  ring

end SilaneCoverageAndHydrogenInhibitionIn
